import Mathlib

/-!
# Free particles under a Nosé–Hoover thermostat

Force-free classical particles with gs degrees of freedom and kinetic energy K > 0 are coupled to a Nosé–Hoover thermostat. Here kTs is k_B·T for the target temperature T, Qs is the thermostat mass, and xi is the thermostat variable, a friction rate. Each momentum p, with mass m, obeys dp/dt = −xi·p, and d(xi)/dt = (2K − gs·kTs)/Qs.

The kinetic temperature T_kin is defined by K = gs·k_B·T_kin/2. Then x = ln(T_kin/T) obeys dx/dt = −2·xi and moves as a Toda oscillator with potential V(x) = eˣ − 1 − x and ω² = 2·gs·kTs/Qs. Its conserved dimensionless energy is E = (dx/dt)²/(2ω²) + V(x).

For one particle in one dimension (gs = 1), the unnormalised extended canonical density is ρ = exp(−(p²/(2m) + Qs·xi²/2)/kTs). The theorems verify algebra and calculus steps in this setting.
-/

open Real

namespace FreeParticlesUnderANosHoover

/-- With dx/dt = −2·xi and ω² = 2·gs·kTs/Qs, the kinetic term (dx/dt)²/(2ω²) of the Toda energy equals Qs·xi²/(gs·kTs), for positive gs, kTs and Qs. -/
theorem toda_kinetic_term_in_thermostat_variable (gs kTs Qs xi : ℝ) (hgs : 0 < gs) (hkTs : 0 < kTs) (hQs : 0 < Qs) :
    ((-2) * xi) ^ 2 / (2 * (2 * gs * kTs / Qs)) = Qs * xi ^ 2 / (gs * kTs) := by
  field_simp

/-- The squared slope of the Toda potential minus twice the potential, (eˣ − 1)² − 2(eˣ − 1 − x), has derivative 2(eˣ − 1)² with respect to x. -/
theorem deriv_toda_slope_squared_minus_twice_potential (x : ℝ) :
    deriv (fun x ↦ (exp x - 1) ^ 2 - 2 * (exp x - 1 - x)) x = 2 * (exp x - 1) ^ 2 := by
  have hder : HasDerivAt (fun x ↦ (exp x - 1) ^ 2 - 2 * (exp x - 1 - x)) _ x :=
    (((hasDerivAt_id' _).exp.sub_const 1).fun_pow 2).fun_sub ((((hasDerivAt_id' _).exp.sub_const 1).fun_sub (hasDerivAt_id' _)).const_mul 2)
  rw [hder.deriv]
  ring

/-- For one particle in one dimension, with positive p, m, kTs and Qs, the probability flux in the xi direction, ρ·(p²/m − kTs)/Qs, has derivative −ρ·xi·(p²/(m·kTs) − 1) with respect to xi at fixed p. -/
theorem deriv_canonical_flux_along_thermostat_variable (p m kTs Qs xi : ℝ) (hp : 0 < p) (hm : 0 < m) (hkTs : 0 < kTs) (hQs : 0 < Qs) :
    deriv (fun xi ↦ (p ^ 2 / m - kTs) / Qs * exp ((-(p ^ 2 / (2 * m) + Qs * xi ^ 2 / 2)) / kTs)) xi = (-exp ((-(p ^ 2 / (2 * m) + Qs * xi ^ 2 / 2)) / kTs)) * xi * (p ^ 2 / (m * kTs) - 1) := by
  have hder : HasDerivAt (fun xi ↦ (p ^ 2 / m - kTs) / Qs * exp ((-(p ^ 2 / (2 * m) + Qs * xi ^ 2 / 2)) / kTs)) _ xi :=
    ((((((hasDerivAt_id' _).fun_pow 2).const_mul Qs).div_const 2).const_add (p ^ 2 / (2 * m))).fun_neg.div_const kTs).exp.const_mul ((p ^ 2 / m - kTs) / Qs)
  rw [hder.deriv]
  field_simp
  ring

end FreeParticlesUnderANosHoover
